# The largest thermoelectric particle current through a single channel at fixed temperatures and chemical potentials

The conductor is represented here by one function: a transmission $\tau(E)$, defined for every real energy $E$, measurable, and with values in $[0,1]$. No scattering potential or Hamiltonian is specified, so the maximum is taken over all such functions, whether or not a device realises them. This is the Landauer picture of non-interacting fermions passing elastically through one channel between two reservoirs. The two spin directions of an electron count as two channels.

The reservoirs, hot ($h$) and cold ($c$), have temperatures $T_h,T_c$ in energy units and chemical potentials $m_h,m_c$. Their occupations are

$$f_j(E)=\frac{1}{e^{(E-m_j)/T_j}+1},\qquad j=h,c.$$

Write $w=f_h-f_c$. The particle current from hot to cold, in units of the inverse Planck constant, is $I[\tau]=\int_{-\infty}^{\infty}\tau(E)\,w(E)\,dE$. For $T_h>T_c>0$ the result is

$$I[\tau]\le (T_h-T_c)\log\!\left(1+e^{-(m_c-m_h)/(T_h-T_c)}\right),$$

with equality exactly when $\tau$ agrees, up to a set of energies of measure zero, with the unit step at

$$E_0=\frac{m_cT_h-m_hT_c}{T_h-T_c}.$$

In Lean, `fermi` is the occupation, `window` is $w$, `crossing` is $E_0$, `stepFilter` is the step and `current` is $I$.

```lean
import Mathlib

open MeasureTheory Filter Set Topology

namespace WhitneyCurrentBound

noncomputable section

/-- Fermi function of a reservoir with temperature `T` (in energy units) and chemical
potential `m`. -/
def fermi (T m E : ℝ) : ℝ := 1 / (Real.exp ((E - m) / T) + 1)

/-- Difference of the hot and the cold occupation at energy `E`. -/
def window (Th Tc mh mc E : ℝ) : ℝ := fermi Th mh E - fermi Tc mc E

/-- The energy `E0 = (mc Th - mh Tc) / (Th - Tc)`. -/
def crossing (Th Tc mh mc : ℝ) : ℝ := (mc * Th - mh * Tc) / (Th - Tc)

/-- Transmission that is one above the energy `e` and zero elsewhere. -/
def stepFilter (e E : ℝ) : ℝ := if e < E then 1 else 0

/-- Particle current from hot to cold through a conductor with transmission `τ`,
in units of the inverse Planck constant. -/
def current (τ : ℝ → ℝ) (Th Tc mh mc : ℝ) : ℝ := ∫ E, τ E * window Th Tc mh mc E
```

The name Whitney in the Lean identifiers alludes to limits on the power and efficiency of thermoelectric machines. The result here is a different one. The quantity bounded is the particle current at given chemical potentials; no optimisation over the bias is carried out.

## Both temperatures are positive

Positive temperature means that the occupation falls from one to zero as the energy rises. The fall is exponential at high energy, so the integral of the occupation over the energies above any threshold is finite. To compute it by hand, put $x=(E-m)/T$. Then

$$\frac{d}{dE}\left[-T\log(1+e^{-x})\right]=\frac{e^{-x}}{1+e^{-x}}=\frac{1}{e^x+1}=f(E).$$

Since $T>0$, $e^{-x}\to0$ as $E\to\infty$, and the antiderivative vanishes there. Hence, for any threshold $a$,

$$\int_a^\infty f(E)\,dE=T\log\!\left(1+e^{-(a-m)/T}\right).$$

`hasDerivAt_fermi` is the first line: the chain rule, followed by algebra in which the exponential is replaced by a positive variable `y`.

```lean
/-- The Fermi function is the energy derivative of `-T log (1 + exp (-(E - m)/T))`. -/
theorem hasDerivAt_fermi {T : ℝ} (hT : 0 < T) (m E : ℝ) :
    HasDerivAt (fun x => -(T * Real.log (1 + Real.exp (-((x - m) / T)))))
      (fermi T m E) E := by
  have h1 : HasDerivAt (fun x : ℝ => -((x - m) / T)) (-(1 / T)) E :=
    (((hasDerivAt_id' E).sub_const m).div_const T).fun_neg
  have hne : 1 + Real.exp (-((E - m) / T)) ≠ 0 := by positivity
  have h2 := (((h1.exp.const_add 1).log hne).const_mul T).fun_neg
  refine h2.congr_deriv ?_
  unfold fermi
  rw [Real.exp_neg]
  have hy := Real.exp_pos ((E - m) / T)
  generalize Real.exp ((E - m) / T) = y at hy ⊢
  field_simp
```

`fermi_tail` is the second. It establishes the limit of the antiderivative in `h4`. Because the occupation is nonnegative, that limit yields both integrability and the value of the integral.

```lean
/-- The occupation above a threshold `a` is integrable, and its integral is
`T log (1 + exp (-(a - m)/T))`. -/
theorem fermi_tail {T : ℝ} (hT : 0 < T) (m a : ℝ) :
    IntegrableOn (fermi T m) (Ioi a) ∧
      ∫ E in Ioi a, fermi T m E = T * Real.log (1 + Real.exp (-((a - m) / T))) := by
  have h0 : Tendsto (fun E : ℝ => E - m) atTop atTop := by
    simpa only [sub_eq_add_neg] using
      (tendsto_atTop_add_const_right atTop (-m) tendsto_id :
        Tendsto (fun E : ℝ => E + -m) atTop atTop)
  have h2 : Tendsto (fun E : ℝ => Real.exp (-((E - m) / T))) atTop (𝓝 0) :=
    Real.tendsto_exp_neg_atTop_nhds_zero.comp (h0.atTop_div_const hT)
  have h3 := h2.const_add (1 : ℝ)
  rw [add_zero] at h3
  -- the antiderivative vanishes at high energy
  have h4 := ((h3.log one_ne_zero).const_mul T).neg
  rw [Real.log_one, mul_zero, neg_zero] at h4
  have hpos : ∀ E ∈ Ioi a, 0 ≤ fermi T m E := fun E _ => by unfold fermi; positivity
  refine ⟨integrableOn_Ioi_deriv_of_nonneg' (fun E _ => hasDerivAt_fermi hT m E) hpos h4, ?_⟩
  rw [integral_Ioi_of_hasDerivAt_of_nonneg' (fun E _ => hasDerivAt_fermi hT m E) hpos h4]
  ring
```

At low energy each occupation tends to one, so neither is integrable separately. The holes are, because

$$1-f_m(E)=\frac{1}{1+e^{-x}}=f_{-m}(-E),$$

where the subscript shows the chemical potential and the temperature is unchanged. A low-energy hole integral is therefore a high-energy particle integral.

```lean
/-- Particle-hole symmetry: the hole occupation is a Fermi function with reversed energy
and chemical potential. -/
theorem one_sub_fermi (T m E : ℝ) : 1 - fermi T m E = fermi T (-m) (-E) := by
  unfold fermi
  rw [show (-E - -m) / T = -((E - m) / T) by ring, Real.exp_neg]
  have hy := Real.exp_pos ((E - m) / T)
  generalize Real.exp ((E - m) / T) = y at hy ⊢
  field_simp
  ring
```

The main theorem, `whitney_current_bound` below, assumes `hTc : 0 < Tc`; positivity of $T_h$ follows from $T_h>T_c$. If $T_c$ were negative while $T_h$ stayed positive, the cold occupation would be inverted and $w$ would tend to one at low energy. A transmission equal to one on a long enough interval there, and zero elsewhere, would then carry an arbitrarily large current.

## The transmission is measurable

Measurability is a weak regularity condition: it allows steps, resonances and any piecewise continuous curve. By hand it is what gives the current integral a meaning. The rest of integrability comes from

$$w=(1-f_c)-(1-f_h)$$

at low energy and from $w=f_h-f_c$ at high energy, where both terms are integrable in each case. Since $0\le\tau\le1$, we have $|\tau w|\le|w|$, and $\tau w$ is integrable too.

`integrable_current` follows this argument. Its local statement `left` says that the hole occupation is integrable at low energy, and is obtained by reflecting the energy axis; `hl` and `hr` treat the two sides, and their union covers the line. The final lines are the comparison with $|w|$.

```lean
/-- The current integrand is integrable over all energies for every measurable transmission
with values between zero and one. -/
theorem integrable_current {Th Tc : ℝ} (hTh : 0 < Th) (hTc : 0 < Tc) (mh mc : ℝ)
    {τ : ℝ → ℝ} (hm : Measurable τ) (hτ : ∀ E, τ E ∈ Icc (0 : ℝ) 1) :
    Integrable (fun E => τ E * window Th Tc mh mc E) := by
  -- holes are integrable at low energy, particles at high energy
  have left : ∀ T m : ℝ, 0 < T → IntegrableOn (fun E => 1 - fermi T m E) (Iio 0) := by
    intro T m hT
    rw [← integrable_indicator_iff measurableSet_Iio]
    have h := ((integrable_indicator_iff measurableSet_Ioi).2
      (fermi_tail hT (-m) 0).1).comp_neg
    refine h.congr (Eventually.of_forall fun E => ?_)
    by_cases hE : E < 0 <;> simp [Set.indicator, hE, one_sub_fermi]
  have hl : IntegrableOn (window Th Tc mh mc) (Iio 0) := by
    refine Integrable.congr (Integrable.sub (left Tc mc hTc) (left Th mh hTh))
      (Eventually.of_forall fun E => ?_)
    show (1 - fermi Tc mc E) - (1 - fermi Th mh E) = fermi Th mh E - fermi Tc mc E
    ring
  have hr : IntegrableOn (window Th Tc mh mc) (Ioi (-1)) :=
    Integrable.sub (fermi_tail hTh mh (-1)).1 (fermi_tail hTc mc (-1)).1
  have hsub : Ici (0 : ℝ) ⊆ Ioi (-1) := by
    intro x hx
    have hx0 : (0 : ℝ) ≤ x := hx
    show (-1 : ℝ) < x
    linarith
  have hw := hl.union (hr.mono_set hsub)
  rw [Set.Iio_union_Ici, integrableOn_univ] at hw
  refine hw.mono (hm.aestronglyMeasurable.mul hw.aestronglyMeasurable)
    (Eventually.of_forall fun E => ?_)
  show ‖τ E * window Th Tc mh mc E‖ ≤ ‖window Th Tc mh mc E‖
  rw [norm_mul]
  refine mul_le_of_le_one_left (norm_nonneg _) ?_
  rw [Real.norm_eq_abs, abs_of_nonneg (hτ E).1]
  exact (hτ E).2
```

Without this lemma the main inequality could concern a meaningless number, because Lean assigns the value zero to the integral of a non-integrable function.

## The hot reservoir is strictly hotter

The hypothesis `h : Tc < Th` determines which energies carry current in the useful direction. Let $x_j=(E-m_j)/T_j$ be the reduced energies. Then

$$x_c-x_h=\frac{(T_h-T_c)E-(m_cT_h-m_hT_c)}{T_hT_c}=(E-E_0)\,\frac{T_h-T_c}{T_hT_c}.$$

The last factor is positive, and the occupation decreases with reduced energy. So $w>0$ above $E_0$, $w<0$ below it, and $w=0$ at $E_0$. In `window_sign` the identity is `key`, and the monotonicity is `anti`.

```lean
/-- The hot occupation is larger than the cold one above the crossing energy, smaller below
it, and equal to it at the crossing. -/
theorem window_sign {Th Tc : ℝ} (hTc : 0 < Tc) (h : Tc < Th) (mh mc E : ℝ) :
    (crossing Th Tc mh mc < E → 0 < window Th Tc mh mc E) ∧
    (E < crossing Th Tc mh mc → window Th Tc mh mc E < 0) ∧
    (E = crossing Th Tc mh mc → window Th Tc mh mc E = 0) := by
  have hTh : 0 < Th := hTc.trans h
  have hd : 0 < Th - Tc := sub_pos.2 h
  have hd' : Th - Tc ≠ 0 := hd.ne'
  have hk : 0 < (Th - Tc) / (Th * Tc) := by positivity
  -- the reduced energies differ by a positive multiple of the distance to the crossing
  have key : (E - mc) / Tc - (E - mh) / Th
      = (E - crossing Th Tc mh mc) * ((Th - Tc) / (Th * Tc)) := by
    unfold crossing
    field_simp
    ring
  have anti : ∀ x y : ℝ, x < y → 1 / (Real.exp y + 1) < 1 / (Real.exp x + 1) :=
    fun x y hxy => one_div_lt_one_div_of_lt (by positivity)
      (by linarith [Real.exp_lt_exp.2 hxy])
  unfold window fermi
  refine ⟨fun hE => ?_, fun hE => ?_, fun hE => ?_⟩
  · have := mul_pos (sub_pos.2 hE) hk
    exact sub_pos.2 (anti _ _ (by linarith))
  · have := mul_pos (sub_pos.2 hE) hk
    exact sub_neg.2 (anti _ _ (by linarith))
  · rw [sub_eq_zero.2 hE, zero_mul] at key
    rw [show (E - mc) / Tc = (E - mh) / Th by linarith, sub_self]
```

The same hypothesis permits division by $T_h-T_c$. At the crossing,

$$E_0-m_h=\frac{T_h(m_c-m_h)}{T_h-T_c},\qquad E_0-m_c=\frac{T_c(m_c-m_h)}{T_h-T_c},$$

so both reduced energies equal $x_0=(m_c-m_h)/(T_h-T_c)$. The step at $E_0$ keeps only the integral above $E_0$, and its current is

$$T_h\log(1+e^{-x_0})-T_c\log(1+e^{-x_0})=(T_h-T_c)\log(1+e^{-x_0}).$$

`current_stepFilter` proves this. Its statement `hind` turns multiplication by the step into restriction to energies above $E_0$, `eh` and `ec` are the two reduced energies, and `fermi_tail` supplies the integrals.

```lean
/-- The unit step at the crossing energy carries the current
`(Th - Tc) log (1 + exp (-(mc - mh)/(Th - Tc)))`. -/
theorem current_stepFilter {Th Tc : ℝ} (hTc : 0 < Tc) (h : Tc < Th) (mh mc : ℝ) :
    current (stepFilter (crossing Th Tc mh mc)) Th Tc mh mc
      = (Th - Tc) * Real.log (1 + Real.exp (-((mc - mh) / (Th - Tc)))) := by
  have hTh : 0 < Th := hTc.trans h
  have hd : Th - Tc ≠ 0 := (sub_pos.2 h).ne'
  have hind : (fun E => stepFilter (crossing Th Tc mh mc) E * window Th Tc mh mc E)
      = (Ioi (crossing Th Tc mh mc)).indicator (window Th Tc mh mc) := by
    ext E
    by_cases hE : crossing Th Tc mh mc < E <;> simp [stepFilter, Set.indicator, hE]
  -- both reduced energies coincide at the crossing
  have eh : (crossing Th Tc mh mc - mh) / Th = (mc - mh) / (Th - Tc) := by
    unfold crossing
    field_simp
    ring
  have ec : (crossing Th Tc mh mc - mc) / Tc = (mc - mh) / (Th - Tc) := by
    unfold crossing
    field_simp
    ring
  unfold current
  rw [hind, integral_indicator measurableSet_Ioi]
  unfold window
  rw [integral_sub (fermi_tail hTh mh _).1 (fermi_tail hTc mc _).1,
    (fermi_tail hTh mh _).2, (fermi_tail hTc mc _).2, eh, ec]
  ring
```

At equal temperatures there is no isolated crossing. If the chemical potentials are equal as well, $w$ vanishes everywhere, every transmission carries zero current, and the optimum is no longer unique. If the temperature order is reversed, so are the signs of $w$, and the best filter passes the energies below $E_0$.

## The transmission lies between zero and one

This is unitarity for a single channel: a particle is transmitted with a probability. Let $\theta(E)$ be one for $E>E_0$ and zero otherwise. In the comparison with the step, the hypothesis `hτ` enters through two inequalities:

- Above $E_0$, $(\theta-\tau)w=(1-\tau)w\ge0$, because $\tau\le1$ and $w>0$.
- Below $E_0$, $(\theta-\tau)w=-\tau w\ge0$, because $\tau\ge0$ and $w<0$.

At $E_0$ the product is zero. Thus $\tau w\le\theta w$ at every energy, and integration gives $I[\tau]\le I[\theta]$, which is the bound.

If the currents are equal, the nonnegative function $(\theta-\tau)w$ has integral zero and so vanishes almost everywhere. Away from $E_0$ the factor $w$ is nonzero, which forces $\tau=\theta$ almost everywhere. Conversely, transmissions that agree almost everywhere carry the same current.

The theorem states the inequality and this equivalence together. The relation `=ᵐ[volume]` means equality outside a set of energies of length zero, so the value chosen at the step itself is immaterial.

```lean
/-- For `0 < Tc < Th`, no measurable transmission with values between zero and one carries more
current than `(Th - Tc) log (1 + exp (-(mc - mh)/(Th - Tc)))`, and the bound is reached exactly by
the unit step at the crossing energy, up to a set of energies of measure zero. -/
theorem whitney_current_bound {Th Tc : ℝ} (hTc : 0 < Tc) (h : Tc < Th) (mh mc : ℝ)
    {τ : ℝ → ℝ} (hm : Measurable τ) (hτ : ∀ E, τ E ∈ Icc (0 : ℝ) 1) :
    current τ Th Tc mh mc
        ≤ (Th - Tc) * Real.log (1 + Real.exp (-((mc - mh) / (Th - Tc)))) ∧
    (current τ Th Tc mh mc
        = (Th - Tc) * Real.log (1 + Real.exp (-((mc - mh) / (Th - Tc)))) ↔
      τ =ᵐ[volume] stepFilter (crossing Th Tc mh mc)) := by
  rw [← current_stepFilter hTc h mh mc]
  have hTh : 0 < Th := hTc.trans h
  have sign := window_sign hTc h mh mc
  set e := crossing Th Tc mh mc with he
  have hsm : Measurable (stepFilter e) :=
    Measurable.ite measurableSet_Ioi measurable_const measurable_const
  have hs01 : ∀ E, stepFilter e E ∈ Icc (0 : ℝ) 1 := fun E => by
    unfold stepFilter
    split_ifs <;> simp
  have it := integrable_current hTh hTc mh mc hm hτ
  have is := integrable_current hTh hTc mh mc hsm hs01
  -- at each energy the step does at least as well as `τ`
  have dom : ∀ E, τ E * window Th Tc mh mc E ≤ stepFilter e E * window Th Tc mh mc E := by
    intro E
    rcases lt_trichotomy E e with hE | hE | hE
    · rw [stepFilter, if_neg (not_lt.2 hE.le)]
      nlinarith [mul_nonneg (hτ E).1 (neg_nonneg.2 ((sign E).2.1 hE).le)]
    · rw [(sign E).2.2 hE, mul_zero, mul_zero]
    · rw [stepFilter, if_pos hE]
      nlinarith [mul_nonneg (sub_nonneg.2 (hτ E).2) ((sign E).1 hE).le]
  refine ⟨integral_mono it is dom, fun heq => ?_, fun hae => ?_⟩
  · -- equal currents force the nonnegative gap to vanish almost everywhere
    have h0 : ∫ E, (stepFilter e E * window Th Tc mh mc E
        - τ E * window Th Tc mh mc E) = 0 := by
      rw [integral_sub is it]
      exact sub_eq_zero.2 heq.symm
    have hz := (integral_eq_zero_iff_of_nonneg
      (fun E => sub_nonneg.2 (dom E)) (is.sub it)).1 h0
    have hne : ∀ᵐ E : ℝ ∂volume, E ≠ e := by simp [ae_iff]
    filter_upwards [hz, hne] with E hE hn
    have hE' : stepFilter e E * window Th Tc mh mc E
        - τ E * window Th Tc mh mc E = 0 := hE
    have hw : window Th Tc mh mc E ≠ 0 := by
      rcases lt_or_gt_of_ne hn with hl | hg
      · exact ((sign E).2.1 hl).ne
      · exact ((sign E).1 hg).ne'
    exact mul_right_cancel₀ hw (by linarith)
  · refine integral_congr_ae ?_
    filter_upwards [hae] with E hE
    rw [hE]

end

end WhitneyCurrentBound
```

```lean
#print axioms WhitneyCurrentBound.whitney_current_bound
```

```
'WhitneyCurrentBound.whitney_current_bound' depends on axioms: [propext, Classical.choice, Quot.sound]
```

The proof first replaces the logarithmic expression by the current of the step. The three cases of the pointwise comparison are in `dom`, and `integral_mono` integrates it. For the equality case, `hz` says that the gap vanishes almost everywhere, `hne` removes the single energy $E_0$, and cancelling the nonzero `window` leaves $\tau=\theta$.

Without the upper limit, a large transmission above $E_0$ would give an arbitrarily large current. Without the lower limit, a negative transmission below $E_0$ would do the same. For $N$ channels the total transmission is at most $N$, and dividing it by $N$ shows that the bound is multiplied by $N$.

## The chemical potentials are arbitrary

The real numbers `mh` and `mc` carry no hypothesis. When $m_c>m_h$, a positive current runs against the bias and does work; when $m_c<m_h$, the bias assists it. The derivation uses neither sign.

For a numerical instance, take $T_h=2$, $T_c=1$, $m_h=0$ and $m_c=1$ in a common energy unit. Then

$$E_0=\frac{1\cdot2-0\cdot1}{2-1}=2,$$

and both reduced energies there are $2/2=(2-1)/1=1$. The hot reservoir contributes $2\log(1+e^{-1})\approx0.627$ and the cold one $\log(1+e^{-1})\approx0.313$, so the maximal current is about $0.313$.

Moving the step to $E=1$ gives

$$2\log(1+e^{-1/2})-\log 2\approx0.948-0.693=0.255.$$

This step admits energies between 1 and 2, where the net flow is from cold to hot. Moving it to $E=3$ gives

$$2\log(1+e^{-3/2})-\log(1+e^{-2})\approx0.403-0.127=0.276,$$

because useful energies between 2 and 3 are now blocked.

In quantum transport simulations of non-interacting, two-terminal, single-channel conductors, the bound gives a ceiling against which the current from a computed transmission can be compared. It does not cover inelastic scattering or additional terminals.
